import Mathlib

/-!
# Spin-1 condensate: singlet statistics and Bogoliubov correlations

NN spin-1 bosons (NN even) occupy a periodic box of volume V at zero field. Pairs collide with total spin f = 0 or 2, with contact strengths ga = 4πħ²a₀/M and gb = 4πħ²a₂/M (scattering lengths a₀, a₂; mass M). The interaction is (c₀ + c₂ F₁·F₂)δ(r), with c₀ = (ga + 2gb)/3 and c₂ = (gb − ga)/3. In a single spatial mode, total spin S has spin energy (c₂/V)[S(S+1) − 2NN]/2. In the singlet (S = 0), Ps is the probability that a pair has f = 0, and n₀ counts atoms with spin projection zero. Spatial correlations are described by Bogoliubov theory for a dilute spinless gas with coupling g and density rr. A mode pair (k, −k), with kinetic energy ek per atom, has excitation energy Ebog = √(ek(ek + 2·g·rr)) and ground-state energy Ebog − ek − g·rr.
-/

open Real

namespace SpinCondensateSingletStatisticsAndBogoliubov

/-- The combination c₀ + c₂, belonging to the f = 2 channel where F₁·F₂ = 1, equals gb. -/
theorem spin_two_channel_strength (ga gb : ℝ) (hga : 0 < ga) (hgb : 0 < gb) :
    (ga + 2 * gb) / 3 + (gb - ga) / 3 = gb := by
  ring

/-- The combination c₀ − 2c₂, belonging to the f = 0 channel where F₁·F₂ = −2, equals ga. -/
theorem spin_zero_channel_strength (ga gb : ℝ) (hga : 0 < ga) (hgb : 0 < gb) :
    (ga + 2 * gb) / 3 - 2 * (gb - ga) / 3 = ga := by
  ring

/-- For Ps = (NN + 1)/(3(NN − 1)), the mean value 1 − 3Ps of F₁·F₂ for a pair equals −2/(NN − 1). -/
theorem singlet_mean_pair_spin_product (NN Ps : ℝ) (hNN : 0 < NN) (hne : 3 * (NN - 1) ≠ 0) (hne1 : NN - 1 ≠ 0)
    (ePs : Ps = (NN + 1) / (3 * (NN - 1))) :
    1 - 3 * Ps = (-2) / (NN - 1) := by
  subst ePs
  field_simp
  ring

/-- For Ps = (NN + 1)/(3(NN − 1)), the expression NN(NN − 1)[Ps/3 + 2(1 − Ps)/15] for ⟨n₀(n₀ − 1)⟩ in the singlet equals NN(3NN − 1)/15. -/
theorem singlet_population_factorial_moment (NN Ps : ℝ) (hNN : 0 < NN) (hne : 3 * (NN - 1) ≠ 0)
    (ePs : Ps = (NN + 1) / (3 * (NN - 1))) :
    NN * (NN - 1) * (Ps / 3 + 2 * (1 - Ps) / 15) = NN * (3 * NN - 1) / 15 := by
  subst ePs
  grind

/-- With the singlet values ⟨n₀(n₀ − 1)⟩ = NN(3NN − 1)/15 and ⟨n₀⟩ = NN/3 inserted, the variance ⟨n₀(n₀ − 1)⟩ + ⟨n₀⟩ − ⟨n₀⟩² equals 4NN(NN + 3)/45. -/
theorem singlet_population_variance (NN : ℝ) (hNN : 0 < NN) :
    NN * (3 * NN - 1) / 15 + NN / 3 - NN ^ 2 / 9 = 4 * NN * (NN + 3) / 45 := by
  ring

/-- For positive ek, g and rr, the derivative of a mode pair's ground-state energy with respect to the coupling g is rr(ek/Ebog − 1). -/
theorem mode_pair_energy_deriv_coupling (ek g rr Ebog : ℝ) (hek : 0 < ek) (hg : 0 < g) (hrr : 0 < rr)
    (eEbog : Ebog = √(ek * (ek + 2 * g * rr))) :
    deriv (fun g ↦ √(ek * (ek + 2 * g * rr)) - ek - g * rr) g = rr * (ek / Ebog - 1) := by
  subst eEbog
  have hder : HasDerivAt (fun g ↦ √(ek * (ek + 2 * g * rr)) - ek - g * rr) _ g :=
    (((((((hasDerivAt_id' _).const_mul 2).mul_const rr).const_add ek).const_mul ek).sqrt (by positivity)).sub_const ek).fun_sub ((hasDerivAt_id' _).mul_const rr)
  rw [hder.deriv]
  ring

/-- For positive ek, g and rr, half the derivative of a mode pair's ground-state energy with respect to the kinetic energy ek is ((ek + g·rr)/Ebog − 1)/2. -/
theorem mode_pair_energy_half_deriv_kinetic_energy (ek g rr Ebog : ℝ) (hek : 0 < ek) (hg : 0 < g) (hrr : 0 < rr)
    (eEbog : Ebog = √(ek * (ek + 2 * g * rr))) :
    deriv (fun ek ↦ √(ek * (ek + 2 * g * rr)) - ek - g * rr) ek / 2 = ((ek + g * rr) / Ebog - 1) / 2 := by
  subst eEbog
  have hder : HasDerivAt (fun ek ↦ √(ek * (ek + 2 * g * rr)) - ek - g * rr) _ ek :=
    ((((hasDerivAt_id' _).fun_mul ((hasDerivAt_id' _).add_const (2 * g * rr))).sqrt (by positivity)).fun_sub (hasDerivAt_id' _)).sub_const (g * rr)
  rw [hder.deriv]
  ring

/-- The factor S(S+1)/2 in the spin energy is larger by 2NN − 1 at S = NN than at S = NN − 2. -/
theorem interval_factor_between_two_largest_spins (NN : ℝ) (hNN : 0 < NN) :
    (NN * (NN + 1) - (NN - 2) * (NN - 1)) / 2 = 2 * NN - 1 := by
  ring

end SpinCondensateSingletStatisticsAndBogoliubov
